# Orbital rotations within the occupied and within the virtual space preserve each excitation level

## Excitation levels as eigenspaces

An excitation level can be defined by listing determinants or by counting electrons. Here it is defined by counting: level $m$ consists of the vectors with exactly $m$ electrons in virtual orbitals and $|\mathrm{occ}|-m$ in occupied ones. The total electron number is therefore that of the reference determinant. In Fock space, determinants are eigenvectors of both counting operators, so this is the span of the $m$-fold excited determinants. The definition itself does not depend on a determinant basis.

Let $a_p$ and $c_p$ be the annihilator and creator of spin orbital $p$, with

$$a_pa_q+a_qa_p=0,\qquad c_pc_q+c_qc_p=0,\qquad a_pc_q+c_qa_p=\delta_{pq}.$$

For a set $S$ of orbitals and complex coefficients $\kappa_{pq}$, define

$$N_S=\sum_{p\in S}c_pa_p,\qquad k=\sum_{pq}\kappa_{pq}\,c_pa_q .$$

Write $N_v$ for $N_S$ when $S$ is the virtual set, and $N_o$ when it is the occupied set.

## Virtual natural orbitals in a CISD calculation

In a finite orbital basis, CISD minimises the energy over levels 0, 1 and 2 together. Suppose the canonical virtual orbitals are replaced by those that diagonalise the virtual–virtual block of an MP2 density matrix. This rotation mixes virtual orbitals only, so the three levels remain the same spaces. The CI coefficients change, but the CISD energy does not. Discarding weakly occupied virtuals afterwards is a different operation, which shrinks levels 1 and 2. Natural orbitals of the full CISD density matrix generally mix occupied with virtual orbitals, and then this argument does not apply.

## What the theorems say

The relations above are the structure `CAR a c`, for two families of finite complex matrices. It does not require $c_p$ to be the adjoint of $a_p$, and $\kappa$ need not be anti-Hermitian, so $e^k$ need not be unitary. In Fock space, when both conditions do hold, $e^k$ is the unitary operator that turns each determinant into the one built from the rotated orbitals. The image of a level under $e^k$ is then the same level defined with the rotated orbitals. The operators $N_S$ and $k$ are `number a c S` and `oneBody a c κ`. The virtual set is the complement `occᶜ`. `IsBlock occ κ` says that every nonzero $\kappa_{pq}$ has $p$ and $q$ on the same side of the division.

Given the CAR, the main results are:

- `virtual_comm_excitation`: $[N_v,c_ba_i]=c_ba_i$ for $i$ occupied and $b$ virtual.
- `excitation_raises_level`: $c_ba_i$ takes each vector of level $m$ into level $m+1$, possibly to zero.
- `level_invariant`: for block $\kappa$, the image of level $m$ under $e^k$ is all of level $m$.
- `virtual_commute_iff`: on a nonzero space, $N_v$ commutes with $k$ exactly when $\kappa$ is block.

No Hamiltonian appears, and infinite orbital bases are excluded.

## Derivation from the anticommutators

**One orbital.** Move each annihilator past the neighbouring creator:

$$c_ra_r\,c_pa_q=\delta_{rp}\,c_ra_q-c_rc_pa_ra_q,$$
$$c_pa_q\,c_ra_r=\delta_{qr}\,c_pa_r-c_pc_ra_qa_r.$$

Exchanging both pairs gives two minus signs, so $c_rc_pa_ra_q=c_pc_ra_qa_r$. Subtraction leaves

$$[c_ra_r,c_pa_q]=(\delta_{rp}-\delta_{qr})\,c_pa_q.$$

**A set of orbitals.** Let $\chi_S(p)$ be 1 for $p\in S$ and 0 otherwise. Summing over $r\in S$,

$$[N_S,c_pa_q]=(\chi_S(p)-\chi_S(q))\,c_pa_q.$$

For $p=b$ and $q=i$ the factor is $1$ with $N_v$ and $-1$ with $N_o$.

**Raising the level.** If $N_Sv=xv$ and $[N_S,X]=dX$, then $N_SXv=XN_Sv+dXv=(x+d)Xv$. With $X=c_ba_i$, the virtual count becomes $m+1$ and the occupied count $|\mathrm{occ}|-(m+1)$.

**Rotations.** By linearity,

$$[N_S,k]=\sum_{pq}(\chi_S(p)-\chi_S(q))\,\kappa_{pq}\,c_pa_q.$$

For block $\kappa$ every term vanishes, with $S$ either the occupied or the virtual set. Both number operators then commute with each power of $k$, hence with $e^k$. If $N_Sv=xv$, it follows that $N_Se^kv=e^kN_Sv=x\,e^kv$, so $e^k$ keeps $v$ in its level. The same holds for $e^{-k}$, and $v=e^k(e^{-k}v)$ shows that every vector of the level is reached.

**Converse.** The CAR give $[a_r,c_pa_q]=\delta_{rp}a_q$ and $a_qc_s+c_sa_q=\delta_{qs}$. Applied in turn to $\sum_{pq}\mu_{pq}c_pa_q=0$, they give $\mu_{rs}\,1=0$, so $\mu_{rs}=0$ on a nonzero space. Take $\mu_{pq}=(\chi_v(p)-\chi_v(q))\kappa_{pq}$, with $\chi_v$ for the virtual set. The factor is $\pm1$ across the division, so $\kappa_{pq}=0$ there.

## A rotation that leaves the level

For unrestricted $\kappa$ the invariance fails. Take two orbitals, 0 occupied and 1 virtual, with $c_p$ the adjoint of $a_p$, and $k=t\,(c_1a_0-c_0a_1)$ with $0<t<\pi$. This $k$ is anti-Hermitian, so $e^k$ is unitary. Let $\Phi$ be the reference, with one electron in orbital 0, and $\Phi'=c_1a_0\Phi$ the singly excited state. Then $k\Phi=t\,\Phi'$ and $k\Phi'=-t\,\Phi$, so $e^k\Phi=\cos t\,\Phi+\sin t\,\Phi'$. Since $\sin t\neq0$, this state is not in level 0.

## The Lean file

```lean
import Mathlib

open Matrix

namespace ExcitationLevelInvariance

variable {ι n : Type*} [Fintype ι] [DecidableEq ι] [Fintype n] [DecidableEq n]

/-- The canonical anticommutation relations for annihilators `a p` and creators `c p`,
given as complex matrices. -/
structure CAR (a c : ι → Matrix n n ℂ) : Prop where
  ann : ∀ p q, a p * a q + a q * a p = 0
  cre : ∀ p q, c p * c q + c q * c p = 0
  mixed : ∀ p q, a p * c q + c q * a p = if p = q then 1 else 0

/-- The operator counting the electrons in the orbitals of the set `S`. -/
def number (a c : ι → Matrix n n ℂ) (S : Finset ι) : Matrix n n ℂ :=
  ∑ p ∈ S, c p * a p

/-- The one-body operator with coefficients `κ p q` in front of `c p * a q`. -/
def oneBody (a c : ι → Matrix n n ℂ) (κ : ι → ι → ℂ) : Matrix n n ℂ :=
  ∑ p, ∑ q, κ p q • (c p * a q)

/-- The coefficients `κ` connect only orbitals on the same side of the division into
`occ` and its complement. -/
def IsBlock (occ : Finset ι) (κ : ι → ι → ℂ) : Prop :=
  ∀ p q, κ p q ≠ 0 → (p ∈ occ ↔ q ∈ occ)

/-- Excitation level `m`: the states with `m` electrons in virtual orbitals and
`occ.card - m` electrons in occupied orbitals. -/
def level (a c : ι → Matrix n n ℂ) (occ : Finset ι) (m : ℕ) : Submodule ℂ (n → ℂ) where
  carrier := {v | number a c occᶜ *ᵥ v = (m : ℂ) • v ∧
    number a c occ *ᵥ v = ((occ.card : ℂ) - m) • v}
  zero_mem' := ⟨by simp, by simp⟩
  add_mem' := by
    rintro v w ⟨h1, h2⟩ ⟨h3, h4⟩
    exact ⟨by rw [Matrix.mulVec_add, h1, h3, smul_add],
      by rw [Matrix.mulVec_add, h2, h4, smul_add]⟩
  smul_mem' := by
    rintro x v ⟨h1, h2⟩
    exact ⟨by rw [Matrix.mulVec_smul, h1, smul_comm],
      by rw [Matrix.mulVec_smul, h2, smul_comm]⟩

variable {a c : ι → Matrix n n ℂ}

omit [Fintype ι] in
/-- Under the CAR, the commutator of the number operator of `S` with `c p * a q` is a multiple of
`c p * a q`. The factor is the indicator of `p ∈ S` minus the indicator of `q ∈ S`. -/
theorem number_comm_hop (h : CAR a c) (S : Finset ι) (p q : ι) :
    number a c S * (c p * a q) - c p * a q * number a c S =
      ((if p ∈ S then 1 else 0) - (if q ∈ S then 1 else 0) : ℂ) • (c p * a q) := by
  -- the commutator for a single orbital r
  have single : ∀ r, c r * a r * (c p * a q) - c p * a q * (c r * a r) =
      ((if r = p then 1 else 0) - (if q = r then 1 else 0) : ℂ) • (c p * a q) := by
    intro r
    have key : ∀ D E : Matrix n n ℂ, a r * c p + c p * a r = D → a q * c r + c r * a q = E →
        c r * a r * (c p * a q) - c p * a q * (c r * a r) = c r * D * a q - c p * E * a r := by
      intro D E hD hE
      linear_combination (norm := noncomm_ring) c r * hD * a q - c p * hE * a r
        - h.cre r p * (a r * a q) + c p * c r * h.ann r q
    rw [key _ _ (h.mixed r p) (h.mixed q r)]
    clear key h
    split_ifs <;> simp_all
  unfold number
  rw [Finset.sum_mul, Finset.mul_sum, ← Finset.sum_sub_distrib,
    Finset.sum_congr rfl (fun r _ => single r), ← Finset.sum_smul, Finset.sum_sub_distrib]
  simp

/-- Under the CAR, an excitation from an occupied orbital `i` to a virtual orbital `b` obeys
`[Nv, c b * a i] = c b * a i`, with `Nv` the number of electrons in virtual orbitals. -/
theorem virtual_comm_excitation (h : CAR a c) {occ : Finset ι} {i b : ι}
    (hi : i ∈ occ) (hb : b ∉ occ) :
    number a c occᶜ * (c b * a i) - c b * a i * number a c occᶜ = c b * a i := by
  rw [number_comm_hop h]
  simp [hi, hb]

/-- Under the CAR, the commutator of a number operator with a one-body operator is the one-body
operator whose coefficients are weighted by the change in the electron number of `S`. -/
theorem number_comm_oneBody (h : CAR a c) (S : Finset ι) (κ : ι → ι → ℂ) :
    number a c S * oneBody a c κ - oneBody a c κ * number a c S =
      oneBody a c (fun p q =>
        ((if p ∈ S then 1 else 0) - (if q ∈ S then 1 else 0)) * κ p q) := by
  simp only [oneBody, Finset.mul_sum, Finset.sum_mul, ← Finset.sum_sub_distrib]
  refine Finset.sum_congr rfl fun p _ => Finset.sum_congr rfl fun q _ => ?_
  rw [mul_smul_comm, smul_mul_assoc, ← smul_sub, number_comm_hop h, smul_smul,
    mul_comm (κ p q)]

/-- Under the CAR on a nonzero space, the operators `c p * a q` are linearly independent:
a one-body operator vanishes only if all its coefficients do. -/
theorem oneBody_eq_zero [Nonempty n] (h : CAR a c) {μ : ι → ι → ℂ}
    (hμ : oneBody a c μ = 0) (r s : ι) : μ r s = 0 := by
  -- commutator with a r, then anticommutator with c s, isolates one coefficient
  have hterm : ∀ p q, (a r * (c p * a q) - c p * a q * a r) * c s +
      c s * (a r * (c p * a q) - c p * a q * a r) =
      if q = s then (if r = p then 1 else 0) else 0 := by
    intro p q
    have h1 : a r * (c p * a q) - c p * a q * a r = (if r = p then 1 else 0) * a q := by
      rw [← h.mixed r p]
      linear_combination (norm := noncomm_ring) (-c p) * h.ann r q
    rw [h1]
    by_cases hp : r = p
    · simp only [if_pos hp, one_mul]
      exact h.mixed q s
    · simp [hp]
  have e : (a r * oneBody a c μ - oneBody a c μ * a r) * c s +
      c s * (a r * oneBody a c μ - oneBody a c μ * a r) = 0 := by
    rw [hμ]
    simp
  simp only [oneBody, Finset.mul_sum, Finset.sum_mul, ← Finset.sum_sub_distrib,
    ← Finset.sum_add_distrib, mul_smul_comm, smul_mul_assoc, ← smul_sub, ← smul_add,
    hterm] at e
  simpa using e

/-- Under the CAR, the number operator of `S` commutes with any one-body operator whose coefficients
do not connect `S` with its complement, and with the exponential of that operator. -/
theorem number_commute_exp (h : CAR a c) {S : Finset ι} {κ : ι → ι → ℂ}
    (hκ : IsBlock S κ) :
    Commute (number a c S) (oneBody a c κ) ∧
      Commute (number a c S) (NormedSpace.exp (oneBody a c κ)) := by
  have hc : Commute (number a c S) (oneBody a c κ) := by
    refine (commute_iff_eq _ _).mpr (sub_eq_zero.mp ?_)
    rw [number_comm_oneBody h]
    refine Finset.sum_eq_zero fun p _ => Finset.sum_eq_zero fun q _ => ?_
    by_cases hz : κ p q = 0
    · simp [hz]
    · simp [hκ p q hz]
  exact ⟨hc, hc.exp_right⟩

/-- Under the CAR on a nonzero space, a one-body operator commutes with the number of virtual
electrons exactly when it has no occupied-virtual coefficients. -/
theorem virtual_commute_iff [Nonempty n] (h : CAR a c) (occ : Finset ι) (κ : ι → ι → ℂ) :
    Commute (number a c occᶜ) (oneBody a c κ) ↔ IsBlock occ κ := by
  constructor
  · intro hc p q hne
    have h0 := oneBody_eq_zero h
      ((number_comm_oneBody h occᶜ κ).symm.trans (sub_eq_zero.mpr hc.eq)) p q
    clear hc h
    by_cases hp : p ∈ occ <;> by_cases hq : q ∈ occ <;> simp_all
  · intro hκ
    exact (number_commute_exp h (fun p q hne => by simp [hκ p q hne])).1

/-- Under the CAR, an excitation from an occupied to a virtual orbital takes every state of
level `m` into level `m + 1`. -/
theorem excitation_raises_level (h : CAR a c) {occ : Finset ι} {i b : ι}
    (hi : i ∈ occ) (hb : b ∉ occ) {m : ℕ} {v : n → ℂ} (hv : v ∈ level a c occ m) :
    (c b * a i) *ᵥ v ∈ level a c occ (m + 1) := by
  -- a ladder relation shifts the eigenvalue
  have shift : ∀ (N X : Matrix n n ℂ) (x d : ℂ), N * X - X * N = d • X →
      N *ᵥ v = x • v → N *ᵥ (X *ᵥ v) = (x + d) • (X *ᵥ v) := by
    intro N X x d hc hx
    rw [Matrix.mulVec_mulVec, sub_eq_iff_eq_add.mp hc, Matrix.add_mulVec, Matrix.smul_mulVec,
      ← Matrix.mulVec_mulVec, hx, Matrix.mulVec_smul]
    module
  obtain ⟨h1, h2⟩ := hv
  constructor
  · rw [shift _ _ _ _ (number_comm_hop h occᶜ b i) h1]
    congr 1
    simp [hi, hb]
  · rw [shift _ _ _ _ (number_comm_hop h occ b i) h2]
    congr 1
    simp only [hi, hb, if_true, if_false]
    push_cast
    ring

/-- Under the CAR, the exponential of any combination of occupied-occupied and virtual-virtual
operators `c p * a q` maps each excitation level onto itself. -/
theorem level_invariant (h : CAR a c) {occ : Finset ι} {κ : ι → ι → ℂ}
    (hκ : IsBlock occ κ) (m : ℕ) :
    (level a c occ m).map (NormedSpace.exp (oneBody a c κ)).mulVecLin = level a c occ m := by
  have ho := (number_commute_exp h hκ).1
  have hv : Commute (number a c occᶜ) (oneBody a c κ) :=
    (number_commute_exp h (fun p q hne => by simp [hκ p q hne])).1
  -- whatever commutes with both number operators preserves the level
  have keep : ∀ U : Matrix n n ℂ, Commute (number a c occᶜ) U → Commute (number a c occ) U →
      ∀ v ∈ level a c occ m, U *ᵥ v ∈ level a c occ m := by
    rintro U hU hU' v ⟨h1, h2⟩
    exact ⟨by rw [Matrix.mulVec_mulVec, hU.eq, ← Matrix.mulVec_mulVec, h1, Matrix.mulVec_smul],
      by rw [Matrix.mulVec_mulVec, hU'.eq, ← Matrix.mulVec_mulVec, h2, Matrix.mulVec_smul]⟩
  apply le_antisymm
  · rintro _ ⟨v, hm, rfl⟩
    exact keep _ hv.exp_right ho.exp_right v hm
  · -- the inverse rotation supplies the preimage
    intro v hm
    have hinv : NormedSpace.exp (oneBody a c κ) * NormedSpace.exp (-oneBody a c κ) = 1 := by
      rw [← Matrix.exp_add_of_commute _ _ (Commute.refl (oneBody a c κ)).neg_right,
        add_neg_cancel, NormedSpace.exp_zero]
    refine ⟨NormedSpace.exp (-oneBody a c κ) *ᵥ v,
      keep _ hv.neg_right.exp_right ho.neg_right.exp_right v hm, ?_⟩
    rw [Matrix.mulVecLin_apply, Matrix.mulVec_mulVec, hinv, Matrix.one_mulVec]

/-- The integer entries of the Jordan-Wigner annihilators of two orbitals. -/
def jwInt : Fin 2 → Matrix (Fin 4) (Fin 4) ℤ :=
  ![!![0, 0, 1, 0; 0, 0, 0, 1; 0, 0, 0, 0; 0, 0, 0, 0],
    !![0, 1, 0, 0; 0, 0, 0, 0; 0, 0, 0, -1; 0, 0, 0, 0]]

/-- The Jordan-Wigner annihilators of two orbitals, as complex matrices. -/
noncomputable def jwAnn (p : Fin 2) : Matrix (Fin 4) (Fin 4) ℂ :=
  (Int.castRingHom ℂ).mapMatrix (jwInt p)

/-- The Jordan-Wigner creators of two orbitals, the transposes of the annihilators. -/
noncomputable def jwCre (p : Fin 2) : Matrix (Fin 4) (Fin 4) ℂ :=
  (Int.castRingHom ℂ).mapMatrix (jwInt p)ᵀ

/-- The Jordan-Wigner matrices of two orbitals obey the CAR. -/
theorem CAR_witness : CAR jwAnn jwCre := by
  -- the relations are checked over the integers and carried to the complex numbers
  have hA : ∀ p q, jwInt p * jwInt q + jwInt q * jwInt p = 0 := by decide +kernel
  have hC : ∀ p q, (jwInt p)ᵀ * (jwInt q)ᵀ + (jwInt q)ᵀ * (jwInt p)ᵀ = 0 := by
    decide +kernel
  have hM : ∀ p q, jwInt p * (jwInt q)ᵀ + (jwInt q)ᵀ * jwInt p =
      if p = q then 1 else 0 := by decide +kernel
  refine ⟨fun p q => ?_, fun p q => ?_, fun p q => ?_⟩
  · unfold jwAnn
    rw [← map_mul, ← map_mul, ← map_add, hA, map_zero]
  · unfold jwCre
    rw [← map_mul, ← map_mul, ← map_add, hC, map_zero]
  · unfold jwAnn jwCre
    rw [← map_mul, ← map_mul, ← map_add, hM]
    split_ifs
    · exact map_one _
    · exact map_zero _

end ExcitationLevelInvariance
```

```lean
#print axioms ExcitationLevelInvariance.virtual_comm_excitation
#print axioms ExcitationLevelInvariance.virtual_commute_iff
#print axioms ExcitationLevelInvariance.excitation_raises_level
#print axioms ExcitationLevelInvariance.level_invariant
```

```
'ExcitationLevelInvariance.virtual_comm_excitation' depends on axioms: [propext, Classical.choice, Quot.sound]
'ExcitationLevelInvariance.virtual_commute_iff' depends on axioms: [propext, Classical.choice, Quot.sound]
'ExcitationLevelInvariance.excitation_raises_level' depends on axioms: [propext, Classical.choice, Quot.sound]
'ExcitationLevelInvariance.level_invariant' depends on axioms: [propext, Classical.choice, Quot.sound]
```

## How the lemmas carry the argument

In `number_comm_hop`, `single` is the one-orbital commutator. Its inner statement `key` calls the two mixed anticommutators `D` and `E`. There `linear_combination` with `noncomm_ring` adds the right multiples of the CAR, keeping the order of the factors. The remaining lines sum over $S$. `number_comm_oneBody` carries the result through the double sum.

`number_commute_exp` shows that each weighted coefficient is zero, and `hc.exp_right` passes from $k$ to its exponential. For the converse, `hterm` in `oneBody_eq_zero` performs the commutator with $a_r$ and the anticommutator with $c_s$ on a single term. `virtual_commute_iff` applies this to the weighted coefficients.

`shift` in `excitation_raises_level` is the eigenvalue argument, used once for each number operator. In `level_invariant`, `keep` says that a matrix commuting with both number operators preserves the level. `le_antisymm` splits the equality into two inclusions, and `hinv`, which states $e^ke^{-k}=1$, supplies the preimages for the second.

`CAR_witness` shows that two-orbital Jordan–Wigner matrices satisfy the CAR. The relations are decided on integer matrices and transferred to complex ones by the ring homomorphism `Int.castRingHom ℂ`.
